import Mathlib

/-!
# Donor uptake by silicon from a doped glass: neutrality and local exponent

A doped glass fixes the donor activity a in neutral silicon at temperature T. Independent lattice sites of density N are plain or carry an electron, a hole, a neutral donor or an ionised donor. Let x = exp((E_F − E_i)/kT), with Fermi level E_F and intrinsic level E_i. Relative to a plain site, the electron, hole and ionised donor have weights ep·x, ep/x and s/x. Here ep = n_i/N, with intrinsic carrier concentration n_i, and s is proportional to a. The variable sg is σ = s/ep, so σ·d/dσ equals d/d ln a at fixed temperature.

Reduced concentrations, N times the number per plain site, are n̂ = n_i·x for electrons, p̂ = n_i/x for holes and Ĉ = n_i·σ/x for ionised donors. Neutrality equates the electron weight to the sum of the hole and ionised-donor weights.
-/

open Real

namespace DonorUptakeBySiliconFromA

/-- For positive s and ep, the value x = √(1 + s/ep) satisfies the neutrality condition ep·x = (ep + s)/x. -/
theorem sqrt_solves_site_neutrality (s ep : ℝ) (hs : 0 < s) (hep : 0 < ep) :
    ep * √(1 + s / ep) = (ep + s) / √(1 + s / ep) := by
  grind

/-- For σ > 0, the reduced ionised-donor concentration Ĉ/n_i = σ/√(1 + σ) has the local exponent d ln Ĉ/d ln σ = (2 + σ)/(2(1 + σ)). -/
theorem ionised_donor_local_exponent (sg : ℝ) (hsg : 0 < sg) :
    sg * deriv (fun sg ↦ log (sg / √(1 + sg))) sg = (2 + sg) / (2 * (1 + sg)) := by
  have hder : HasDerivAt (fun sg ↦ log (sg / √(1 + sg))) _ sg :=
    ((hasDerivAt_id' _).fun_div (((hasDerivAt_id' _).const_add 1).sqrt (by positivity)) (by positivity)).log (by positivity)
  rw [hder.deriv]
  field_simp
  rw [Real.sq_sqrt (by positivity)]
  ring

/-- For σ > 0 and x = √(1 + σ), the expression (1 + p̂/n̂)/2, with hole-to-electron ratio p̂/n̂ = 1/x², equals (2 + σ)/(2(1 + σ)), the local exponent of Ĉ. -/
theorem local_exponent_from_hole_electron_ratio (sg : ℝ) (hsg : 0 < sg) :
    (1 + 1 / (√(1 + sg)) ^ 2) / 2 = (2 + sg) / (2 * (1 + sg)) := by
  field_simp
  rw [Real.sq_sqrt (by positivity)]
  ring

/-- For σ > 0, the Fermi-level factor x = √(1 + σ) obeys σ·dx/dσ = (x² − 1)/(2x). The left side is the derivative of x with respect to the logarithm of the activity. -/
theorem fermi_level_factor_deriv_wrt_log_activity (sg : ℝ) (hsg : 0 < sg) :
    sg * deriv (fun sg ↦ √(1 + sg)) sg = ((√(1 + sg)) ^ 2 - 1) / (2 * √(1 + sg)) := by
  have hder : HasDerivAt (fun sg ↦ √(1 + sg)) _ sg :=
    ((hasDerivAt_id' _).const_add 1).sqrt (by positivity)
  rw [hder.deriv]
  rw [Real.sq_sqrt (by positivity)]
  ring

end DonorUptakeBySiliconFromA
